import Mathlib

/-!
# Lean and strain of a two-layer spacer

A long upright spacer of height H stands on a rigid base that holds its length. It consists of two bonded, linearly elastic layers of thicknesses t1 and t2 with equal elastic constants; wt = t1 + t2 is the total width. Separated from each other and without vertical stress, but with the length still held, the layers would have the vertical strains e1 and e2. Sides and top are unloaded, weight is neglected, cross sections stay straight and normal to the centre line, and slopes are small.

The centre line then has the curvature κ = 6(e1 − e2)·t1·t2/wt³, and the lean, the sideways displacement of the tip, is κH²/2. At distance x from the centre line, counted positive towards layer 2, the vertical strain is (e1·t1 + e2·t2)/wt − κx. The thickness ratio is s = t2/t1; at fixed t1, H and e1 − e2, the lean is proportional to s/(1 + s)³.
-/

open Real

namespace LeanAndStrainOfATwo

/-- The lean of the spacer equals 3(e1 − e2)H²/(4wt), the lean for equal thicknesses at the same total width, times the factor 1 − ((t1 − t2)/wt)². -/
theorem lean_eq_equal_layer_lean_mul_thickness_factor (t1 t2 H e1 e2 wt : ℝ) (ht1 : 0 < t1) (ht2 : 0 < t2) (hH : 0 < H) (ewt : wt = t1 + t2) :
    3 * (e1 - e2) * t1 * t2 * H ^ 2 / wt ^ 3 = 3 * (e1 - e2) * H ^ 2 / (4 * wt) * (1 - ((t1 - t2) / wt) ^ 2) := by
  subst ewt
  field_simp
  ring

/-- The derivative of the lean factor s/(1 + s)³ with respect to the thickness ratio s is (1 − 2s)/(1 + s)⁴. -/
theorem deriv_lean_factor_wrt_thickness_ratio (s : ℝ) (hs : 0 < s) :
    deriv (fun s ↦ s / (1 + s) ^ 3) s = (1 - 2 * s) / (1 + s) ^ 4 := by
  have hder : HasDerivAt (fun s ↦ s / (1 + s) ^ 3) _ s :=
    (hasDerivAt_id' _).fun_div (((hasDerivAt_id' _).const_add 1).fun_pow 3) (by positivity)
  rw [hder.deriv]
  field_simp
  ring

/-- For two layers of the same thickness t1, the vertical strain at the interface minus e1 is −(e1 − e2)/2. -/
theorem equal_layers_strain_minus_e1_at_interface (t1 e1 e2 : ℝ) (ht1 : 0 < t1) :
    (e1 * t1 + e2 * t1) / (t1 + t1) - 6 * (e1 - e2) * t1 * t1 / (t1 + t1) ^ 3 * 0 - e1 = (-(e1 - e2)) / 2 := by
  field_simp
  ring

/-- For two layers of the same thickness t1, the vertical strain at the outer face of layer 1 minus e1 is (e1 − e2)/4. -/
theorem equal_layers_strain_minus_e1_at_outer_face (t1 e1 e2 : ℝ) (ht1 : 0 < t1) :
    (e1 * t1 + e2 * t1) / (t1 + t1) - 6 * (e1 - e2) * t1 * t1 / (t1 + t1) ^ 3 * (-t1) - e1 = (e1 - e2) / 4 := by
  field_simp
  ring

end LeanAndStrainOfATwo
